import Mathlib

/-!
# Photoelastic coupling in acousto-optic diffraction

A longitudinal sound wave runs along x, a cube axis of a crystal of class 4̄3m, and diffracts light polarised along y. The strain changes the yy element of the inverse relative permittivity linearly, from 1/es to 1/es + ps·ss. Here es is the relative permittivity without strain and ps the photoelastic coefficient, taken as positive. In the first theorem ss is the strain itself, in the second the amplitude of the strain wave.

The light has the vacuum wavelength lm, and its wave vector in the crystal lies in the xz plane at the angle th to the z axis. The refractive index ns is real and free of dispersion, and the wave number in the crystal is k = 2π·ns/lm. The field is a sum of diffraction orders whose amplitudes vary slowly along z, and the frequency shifts of the orders are neglected in the coefficients of the wave equation.
-/

open Real

namespace PhotoelasticCouplingInAcoustoOpticDiffraction

/-- The derivative of the relative permittivity with respect to the strain, taken at zero strain, is −es²·ps. -/
theorem deriv_permittivity_at_zero_strain (es ps : ℝ) (hes : 0 < es) (hps : 0 < ps) (hne : 1 / es + ps * 0 ≠ 0) :
    deriv (fun ss ↦ 1 / (1 / es + ps * ss)) 0 = (-es ^ 2) * ps := by
  have hder : HasDerivAt (fun ss ↦ 1 / (1 / es + ps * ss)) _ 0 :=
    (hasDerivAt_const _ 1).fun_div (((hasDerivAt_id' _).const_mul ps).const_add (1 / es)) (by positivity)
  rw [hder.deriv]
  field_simp
  ring

/-- The coefficient of the neighbouring orders in the wave equation, (2π/lm)²·ns⁴·ps·ss/2, divided by 2k·cos th equals π·ns³·ps·ss/(2·lm·cos th). -/
theorem coupling_coefficient_eq (ps ss th lm ns : ℝ) (hps : 0 < ps) (hss : 0 < ss) (hth : 0 < th) (hlm : 0 < lm)
    (hns : 0 < ns) (hne : 2 * (2 * π * ns / lm) * cos th ≠ 0) (hne1 : 2 * lm * cos th ≠ 0) :
    (2 * π / lm) ^ 2 * ns ^ 4 * ps * ss / 2 / (2 * (2 * π * ns / lm) * cos th) = π * ns ^ 3 * ps * ss / (2 * lm * cos th) := by
  field_simp

end PhotoelasticCouplingInAcoustoOpticDiffraction
